import Mathlib

/-!
# Exchange-correlation entropy and energy of an electron-hole plasma with Debye screening

A uniform electron-hole plasma in a semiconductor such as Ge is modelled as free, classical, weakly coupled carriers with linear Debye screening and no excitons. Here n is the density of pairs (electrons and holes each have density n), t the temperature, q the elementary charge, k the Boltzmann constant, and ep the permittivity εᵣε₀ of the background, assumed independent of temperature. All five are positive. The inverse Debye length is kap = √(2·n·q²/(ep·k·t)).

The theorems take as given the model's exchange-correlation free energy per pair, a = −k·t·kap³/(12π·n). The exchange-correlation entropy per pair is −∂a/∂t, and the exchange-correlation internal energy per pair is a − t·∂a/∂t. Derivatives with respect to t are taken at fixed n and ep and include the temperature dependence of kap.
-/

open Real

namespace ExchangeCorrelationEntropyAndEnergyOf

/-- Minus the temperature derivative of the exchange-correlation free energy per pair at fixed density, which is the exchange-correlation entropy per pair, equals −k·kap³/(24π·n). -/
theorem xc_entropy_per_pair (n t q ep k kap : ℝ) (hn : 0 < n) (ht : 0 < t) (hq : 0 < q) (hep : 0 < ep) (hk : 0 < k)
    (ekap : kap = √(2 * n * q ^ 2 / (ep * k * t))) :
    -deriv (fun t ↦ (-k) * t * (√(2 * n * q ^ 2 / (ep * k * t))) ^ 3 / (12 * π * n)) t = (-k) * kap ^ 3 / (24 * π * n) := by
  subst ekap
  have hder : HasDerivAt (fun t ↦ (-k) * t * (√(2 * n * q ^ 2 / (ep * k * t))) ^ 3 / (12 * π * n)) _ t :=
    (((hasDerivAt_id' _).const_mul (-k)).fun_mul ((((hasDerivAt_const _ (2 * n * q ^ 2)).fun_div ((hasDerivAt_id' _).const_mul (ep * k)) (by positivity)).sqrt (by positivity)).fun_pow 3)).div_const (12 * π * n)
  rw [hder.deriv]
  grind

/-- The exchange-correlation internal energy per pair, a − t·∂a/∂t at fixed density, equals −q²·kap/(4π·ep). -/
theorem xc_internal_energy_per_pair (n t q ep k kap a : ℝ) (hn : 0 < n) (ht : 0 < t) (hq : 0 < q) (hep : 0 < ep) (hk : 0 < k)
    (ekap : kap = √(2 * n * q ^ 2 / (ep * k * t)))
    (ea : a = (-k) * t * kap ^ 3 / (12 * π * n)) :
    a - t * deriv (fun t ↦ (-k) * t * (√(2 * n * q ^ 2 / (ep * k * t))) ^ 3 / (12 * π * n)) t = (-q ^ 2) * kap / (4 * π * ep) := by
  subst ea ekap
  have hder : HasDerivAt (fun t ↦ (-k) * t * (√(2 * n * q ^ 2 / (ep * k * t))) ^ 3 / (12 * π * n)) _ t :=
    (((hasDerivAt_id' _).const_mul (-k)).fun_mul ((((hasDerivAt_const _ (2 * n * q ^ 2)).fun_div ((hasDerivAt_id' _).const_mul (ep * k)) (by positivity)).sqrt (by positivity)).fun_pow 3)).div_const (12 * π * n)
  rw [hder.deriv]
  field_simp
  ring

end ExchangeCorrelationEntropyAndEnergyOf
